import Mathlib

/-!
# Optical pumping of an alkali ground state

An optically thin alkali vapour absorbs weak, broad-line D1 light travelling along z, with no magnetic field. Buffer gas returns each excited atom to the ground level with its electron unpolarized and its nucleus unchanged.

Here u is the mean photon spin (±1 for σ± light), r the absorption rate of an unpolarized atom, y the electron polarization 2⟨S_z⟩, g the electron relaxation rate, w the rate at which the wall depolarizes electron and nucleus, and b the time. All but u are taken positive.

An atom absorbs σ± photons at rates r(1 ± u)(1 ∓ y)/2, gaining spin ±1/2 (in ħ) from each. Without nuclear spin, and with wall loss included in g, dy/db = ru − (r + g)y. For nuclear spin 3/2 and fast spin exchange, the ratio of total to electron spin is q = 2 + 4/(1 + y²), and steady states satisfy (r + g + wq)y = ur.
-/

open Real

namespace OpticalPumpingOfAnAlkaliGround

/-- The absorption rates of σ⁺ and σ⁻ photons add up to r(1 − uy). -/
theorem total_absorption_rate (u r y : ℝ) (hr : 0 < r) (hy : 0 < y) :
    r * ((1 + u) * (1 - y) + (1 - u) * (1 + y)) / 2 = r * (1 - u * y) := by
  ring

/-- The absorption rates of σ⁺ and σ⁻ photons, weighted by the spin gains +1/2 and −1/2, add up to a net rate of spin gain r(u − y)/2. -/
theorem net_spin_gain_from_photon_counting (u r y : ℝ) (hr : 0 < r) (hy : 0 < y) :
    r * ((1 + u) * (1 - y) - (1 - u) * (1 + y)) / 4 = r * (u - y) / 2 := by
  ring

/-- At positive times b, the polarization ur/(r + g) · (1 − exp(−(r + g)b)) satisfies the rate equation without nuclear spin: its time derivative equals ru minus (r + g) times the polarization. -/
theorem exponential_rise_solves_rate_equation_without_nuclear_spin (u r g b : ℝ) (hr : 0 < r) (hg : 0 < g) (hb : 0 < b) :
    deriv (fun b ↦ u * r / (r + g) * (1 - exp ((-(r + g)) * b))) b = r * u - (r + g) * u * r / (r + g) * (1 - exp ((-(r + g)) * b)) := by
  have hder : HasDerivAt (fun b ↦ u * r / (r + g) * (1 - exp ((-(r + g)) * b))) _ b :=
    (((hasDerivAt_id' _).const_mul (-(r + g))).exp.const_sub 1).const_mul (u * r / (r + g))
  rw [hder.deriv]
  field_simp
  ring

/-- With q = 2 + 4/(1 + y²) for nuclear spin 3/2, the balance expression (r + g + wq)y − ur, multiplied by 1 + y², equals the cubic (r + g + 2w)y³ − ury² + (r + g + 6w)y − ur. -/
theorem steady_state_balance_as_cubic_for_nuclear_spin_three_halves (u r g w y : ℝ) (hr : 0 < r) (hg : 0 < g) (hw : 0 < w) (hy : 0 < y) :
    ((r + g + w * (2 + 4 / (1 + y ^ 2))) * y - u * r) * (1 + y ^ 2) = (r + g + 2 * w) * y ^ 3 - u * r * y ^ 2 + (r + g + 6 * w) * y - u * r := by
  field_simp
  ring

end OpticalPumpingOfAnAlkaliGround
